import Mathlib

/-!
# Exponent identities for the effective potential of the von Roos kinetic operator

A particle on a line has a positive, twice continuously differentiable mass m(x) and wave function ψ. With d = d/dx acting on everything to its right and primes denoting x-derivatives, the von Roos kinetic operator is T = −(ħ²/4)[mᵃ d mᵇ d mᶜ + mᶜ d mᵇ d mᵃ]. Its real exponents a, b, c satisfy a + b + c = −1. In the theorems c is written cc, and this constraint is the hypothesis ecc.

By the product rule, the coefficient of m′²ψ/m³ is c(b + c − 1) in mᵃ d mᵇ d mᶜψ and a(a + b − 1) in mᶜ d mᵇ d mᵃψ. Collecting terms gives T = −(ħ²/2) d (1/m) d + U, with the effective potential U = (ħ²/4)(1 + b)m″/m² − (ħ²/2)[a(a + b + 1) + b + 1]m′²/m³. The theorems verify the algebra of the m′²/m³ coefficient.
-/

open Real

namespace ExponentIdentitiesForTheEffectivePotential

/-- For a + b + c = −1, the coefficients c(b + c − 1) and a(a + b − 1) of m′²ψ/m³ in the two operator products add up to 2[a(a + b + 1) + b + 1]. -/
theorem sum_of_squared_mass_gradient_coefficients (a b cc : ℝ) (ecc : cc = (-1) - a - b) :
    cc * (b + cc - 1) + a * (a + b - 1) = 2 * (a * (a + b + 1) + b + 1) := by
  subst ecc
  ring

/-- For a + b + c = −1, the factor a(a + b + 1) + b + 1 that multiplies −(ħ²/2)m′²/m³ in the effective potential equals 1 + b − ac. -/
theorem squared_mass_gradient_coefficient_symmetric_form (a b cc : ℝ) (ecc : cc = (-1) - a - b) :
    1 + b - a * cc = a * (a + b + 1) + b + 1 := by
  subst ecc
  ring

end ExponentIdentitiesForTheEffectivePotential
